import Mathlib

/-!
# Elastic energy released when a film separates from its substrate

A film of thickness hf is bonded to a substrate of thickness hs; the total thickness is ht. Both layers are uniform, linearly elastic and isotropic in the plane, with the same biaxial modulus Mb and Poisson ratio nu, so Young's modulus is Mb·(1 − nu). The pair is wide compared with ht, carries no external load and bends only slightly. em is the free in-plane strain of the film minus that of the substrate, taken as positive. Gt is the elastic energy released per interface area when the layers separate completely and relax.

For a separation front moving along the interface, x is the elastic strain in the direction of travel and y the elastic strain along the front. Before separation both equal y; afterwards y is held and x relaxes. The energy density is that of a layer with no stress normal to its faces.
-/

open Real

namespace ElasticEnergyReleasedWhenAFilm

/-- With the strain y along the front held fixed, the derivative of the elastic energy density with respect to the strain x in the direction of travel is zero at x = −nu·y. -/
theorem energy_density_stationary_at_neg_nu_mul_y (Mb y nu : ℝ) (hMb : 0 < Mb) (hy : 0 < y) (hnu : 0 < nu) (hne : 2 * (1 - nu ^ 2) ≠ 0) :
    deriv (fun x ↦ Mb * (1 - nu) / (2 * (1 - nu ^ 2)) * (x ^ 2 + y ^ 2 + 2 * nu * x * y)) ((-nu) * y) = 0 := by
  have hder : HasDerivAt (fun x ↦ Mb * (1 - nu) / (2 * (1 - nu ^ 2)) * (x ^ 2 + y ^ 2 + 2 * nu * x * y)) _ ((-nu) * y) :=
    ((((hasDerivAt_id' _).fun_pow 2).add_const (y ^ 2)).fun_add (((hasDerivAt_id' _).const_mul (2 * nu)).mul_const y)).const_mul (Mb * (1 - nu) / (2 * (1 - nu ^ 2)))
  rw [hder.deriv]
  ring

/-- When the strain in the direction of travel changes from y to −nu·y and the strain along the front stays at y, the elastic energy density falls by (1 + nu)/2 times Mb·y². -/
theorem energy_density_drop_with_strain_along_front_held (Mb y nu : ℝ) (hMb : 0 < Mb) (hy : 0 < y) (hnu : 0 < nu) (hne : 2 * (1 - nu ^ 2) ≠ 0) :
    Mb * (1 - nu) / (2 * (1 - nu ^ 2)) * (y ^ 2 + y ^ 2 + 2 * nu * y * y) - Mb * (1 - nu) / (2 * (1 - nu ^ 2)) * (((-nu) * y) ^ 2 + y ^ 2 + 2 * nu * ((-nu) * y) * y) = Mb * y ^ 2 * (1 + nu) / 2 := by
  grind

/-- For a film half as thick as the substrate, the formula for the energy released per interface area gives Mb·em²·hs/9. -/
theorem released_energy_for_film_half_as_thick_as_substrate (hs em Mb : ℝ) (hhs : 0 < hs) (hem : 0 < em) (hMb : 0 < Mb) :
    Mb * em ^ 2 * (hs / 2 * hs / (hs / 2 + hs) - 3 * (hs / 2) ^ 2 * hs ^ 2 / (hs / 2 + hs) ^ 3) = Mb * em ^ 2 * hs / 9 := by
  field_simp
  ring

/-- If the film and substrate moduli in the two-modulus formula for the released energy per interface area are both set to Mb, the result equals the equal-modulus expression Gt. -/
theorem two_modulus_released_energy_reduces_to_equal_modulus_formula (hf hs em Mb ht Gt : ℝ) (hhf : 0 < hf) (hhs : 0 < hs) (hem : 0 < em) (hMb : 0 < Mb)
    (eht : ht = hf + hs)
    (eGt : Gt = Mb * em ^ 2 * (hf * hs / ht - 3 * hf ^ 2 * hs ^ 2 / ht ^ 3)) :
    em ^ 2 / (1 / (Mb * hf) + 1 / (Mb * hs) + 3 * (hf + hs) ^ 2 / (Mb * hf ^ 3 + Mb * hs ^ 3)) = Gt := by
  subst eGt eht
  field_simp
  ring

end ElasticEnergyReleasedWhenAFilm
